import Mathlib

/-!
# Crossover thickness between the tetragonal and monoclinic phases of a columnar film

A film of columnar grains between two electrodes is wholly tetragonal (suffix t) or wholly monoclinic (suffix m), with the same thickness hh and grain diameter DD = 4·(total grain cross-section)/(total grain perimeter). Its Gibbs free energy per electrode area is assumed additive with constant coefficients: Φt = hh·(gt + 2·bt/DD) + Gt, likewise Φm. Here gt, gm are bulk free energies per volume; Gt, Gm energies per area of both electrode interfaces summed; bt, bm grain-boundary energies per area.

Define dg = gt − gm, dG = Gm − Gt, db = bm − bt, and the lengths hi = dG/dg, D0 = 2·db/dg. Comments write B = dg − 2·db/DD and call dG/B the crossover thickness. A solute fraction xx lowers the bulk difference by kap·xx; dg then denotes its solute-free value. The ratio DD/hh is ll; aa, bb are side lengths of rectangular grains.
-/

open Real

namespace CrossoverThicknessBetweenTheTetragonalAnd

/-- For a square cell divided into two square grains of sides aa and bb and two aa × bb rectangular grains, twice the area-weighted mean of the inverse grain diameters (each diameter being 4·area/perimeter) equals 4(aa + bb)/(aa + bb)². This is half the summed perimeters divided by the cell area, the boundary area per volume. -/
theorem boundary_area_per_volume_of_four_grain_cell (aa bb : ℝ) (haa : 0 < aa) (hbb : 0 < bb) :
    2 * (aa ^ 2 / aa + bb ^ 2 / bb + 2 * aa * bb / (4 * aa * bb / (2 * aa + 2 * bb))) / (aa + bb) ^ 2 = 4 * (aa + bb) / (aa + bb) ^ 2 := by
  field_simp
  ring

/-- At fixed thickness, the derivative of the tetragonal film's free energy per area with respect to the grain diameter is −2·hh·bt/DD². -/
theorem free_energy_deriv_grain_diameter (hh DD gt Gt bt : ℝ) (hhh : 0 < hh) (hDD : 0 < DD) (hgt : 0 < gt) (hGt : 0 < Gt)
    (hbt : 0 < bt) :
    deriv (fun DD ↦ hh * (gt + 2 * bt / DD) + Gt) DD = (-2) * hh * bt / DD ^ 2 := by
  have hder : HasDerivAt (fun DD ↦ hh * (gt + 2 * bt / DD) + Gt) _ DD :=
    ((((hasDerivAt_const _ (2 * bt)).fun_div (hasDerivAt_id' _) (by positivity)).const_add gt).const_mul hh).add_const Gt
  rw [hder.deriv]
  ring

/-- At equal thickness and grain diameter, the difference Φt − Φm equals hh·B − dG. -/
theorem free_energy_difference_linear_in_thickness (hh DD gt gm Gt Gm bt bm : ℝ) (hhh : 0 < hh) (hDD : 0 < DD) (hgt : 0 < gt) (hgm : 0 < gm)
    (hGt : 0 < Gt) (hGm : 0 < Gm) (hbt : 0 < bt) (hbm : 0 < bm) :
    hh * (gt + 2 * bt / DD) + Gt - (hh * (gm + 2 * bm / DD) + Gm) = hh * (gt - gm - 2 * (bm - bt) / DD) - (Gm - Gt) := by
  ring

/-- For B ≠ 0, the difference Φt − Φm equals B·(hh − dG/B), that is, B times the film thickness minus the crossover thickness. -/
theorem free_energy_difference_factors_at_crossover (hh DD gt gm Gt Gm bt bm : ℝ) (hhh : 0 < hh) (hDD : 0 < DD) (hgt : 0 < gt) (hgm : 0 < gm)
    (hGt : 0 < Gt) (hGm : 0 < Gm) (hbt : 0 < bt) (hbm : 0 < bm)
    (hne : gt - gm - 2 * (bm - bt) / DD ≠ 0) :
    hh * (gt + 2 * bt / DD) + Gt - (hh * (gm + 2 * bm / DD) + Gm) = (gt - gm - 2 * (bm - bt) / DD) * (hh - (Gm - Gt) / (gt - gm - 2 * (bm - bt) / DD)) := by
  grind

/-- For positive dg, dG and db, the difference Φt − Φm divided by the bulk cost hh·dg equals 1 − hi/hh − D0/DD. -/
theorem free_energy_difference_over_bulk_cost (hh DD dg dG db : ℝ) (hhh : 0 < hh) (hDD : 0 < DD) (hdg : 0 < dg) (hdG : 0 < dG)
    (hdb : 0 < db) :
    (hh * (dg - 2 * db / DD) - dG) / (hh * dg) = 1 - dG / dg / hh - 2 * db / dg / DD := by
  field_simp
  ring

/-- For positive dg, dG and db and DD ≠ D0, the crossover thickness dG/B equals hi·DD/(DD − D0). -/
theorem crossover_thickness_in_terms_of_two_lengths (DD dg dG db : ℝ) (hDD : 0 < DD) (hdg : 0 < dg) (hdG : 0 < dG) (hdb : 0 < db)
    (hne : dg - 2 * db / DD ≠ 0) (hne1 : DD - 2 * db / dg ≠ 0) :
    dG / (dg - 2 * db / DD) = dG / dg * DD / (DD - 2 * db / dg) := by
  field_simp

/-- For DD ≠ D0, the derivative of the crossover thickness hi·DD/(DD − D0) with respect to the grain diameter is −hi·D0/(DD − D0)². -/
theorem crossover_thickness_deriv_grain_diameter (DD hi D0 : ℝ) (hDD : 0 < DD) (hhi : 0 < hi) (hD0 : 0 < D0) (hne : DD - D0 ≠ 0)
    (hne1 : (DD - D0) ^ 2 ≠ 0) :
    deriv (fun DD ↦ hi * DD / (DD - D0)) DD = (-hi) * D0 / (DD - D0) ^ 2 := by
  have hder : HasDerivAt (fun DD ↦ hi * DD / (DD - D0)) _ DD :=
    ((hasDerivAt_id' _).const_mul hi).fun_div ((hasDerivAt_id' _).sub_const D0) hne
  rw [hder.deriv]
  ring

/-- For hh ≠ hi, the scaled free-energy difference 1 − hi/hh − D0/DD vanishes when DD takes the value D0·hh/(hh − hi). -/
theorem free_energy_difference_vanishes_at_critical_diameter (hh hi D0 : ℝ) (hhh : 0 < hh) (hhi : 0 < hi) (hD0 : 0 < D0)
    (hne : D0 * hh / (hh - hi) ≠ 0) (hne1 : hh - hi ≠ 0) :
    1 - hi / hh - D0 / (D0 * hh / (hh - hi)) = 0 := by
  field_simp
  ring

/-- For B ≠ 0 and fixed DD, dG and db, the derivative of the crossover thickness with respect to the bulk cost dg is minus the crossover thickness divided by B. -/
theorem crossover_thickness_deriv_bulk_cost (DD dg dG db : ℝ) (hDD : 0 < DD) (hdg : 0 < dg) (hdG : 0 < dG) (hdb : 0 < db)
    (hne : dg - 2 * db / DD ≠ 0) :
    deriv (fun dg ↦ dG / (dg - 2 * db / DD)) dg = (-(dG / (dg - 2 * db / DD))) / (dg - 2 * db / DD) := by
  have hder : HasDerivAt (fun dg ↦ dG / (dg - 2 * db / DD)) _ dg :=
    (hasDerivAt_const _ dG).fun_div ((hasDerivAt_id' _).sub_const (2 * db / DD)) hne
  rw [hder.deriv]
  field_simp
  ring

/-- For B ≠ 0 and fixed DD, dg and dG, the derivative of the crossover thickness with respect to the boundary saving db is 2/DD times the crossover thickness divided by B. -/
theorem crossover_thickness_deriv_boundary_saving (DD dg dG db : ℝ) (hDD : 0 < DD) (hdg : 0 < dg) (hdG : 0 < dG) (hdb : 0 < db)
    (hne : dg - 2 * db / DD ≠ 0) :
    deriv (fun db ↦ dG / (dg - 2 * db / DD)) db = 2 / DD * (dG / (dg - 2 * db / DD)) / (dg - 2 * db / DD) := by
  have hder : HasDerivAt (fun db ↦ dG / (dg - 2 * db / DD)) _ db :=
    (hasDerivAt_const _ dG).fun_div ((((hasDerivAt_id' _).const_mul 2).div_const DD).const_sub dg) hne
  rw [hder.deriv]
  field_simp
  ring

/-- With the bulk difference lowered to dg − kap·xx, the crossover thickness equals dG/(kap·(x_D − xx)), where x_D = (dg − 2·db/DD)/kap and xx ≠ x_D. -/
theorem crossover_thickness_with_solute (DD xx kap dg dG db : ℝ) (hDD : 0 < DD) (hxx : 0 < xx) (hkap : 0 < kap) (hdg : 0 < dg)
    (hdG : 0 < dG) (hdb : 0 < db) (hne : dg - kap * xx - 2 * db / DD ≠ 0)
    (hne1 : kap * ((dg - 2 * db / DD) / kap - xx) ≠ 0) :
    dG / (dg - kap * xx - 2 * db / DD) = dG / (kap * ((dg - 2 * db / DD) / kap - xx)) := by
  field_simp
  ring

/-- When the grain diameter is ll·hh, the difference Φt − Φm equals hh·dg − (dG + 2·db/ll), so the boundaries add the thickness-independent term 2·db/ll to the interface saving dG. -/
theorem free_energy_difference_for_diameter_proportional_to_thickness (hh ll dg dG db : ℝ) (hhh : 0 < hh) (hll : 0 < ll) (hdg : 0 < dg) (hdG : 0 < dG)
    (hdb : 0 < db) :
    hh * (dg - 2 * db / (ll * hh)) - dG = hh * dg - (dG + 2 * db / ll) := by
  field_simp
  ring

end CrossoverThicknessBetweenTheTetragonalAnd
